import Mathlib

/-!
# Work of forming a spherical compound nucleus in a concentration gradient

A compound nucleates without strain in a binary parent of equal atomic volume, whose fixed linear composition profile has slope Gr. Parent and compound have quadratic Gibbs energies per volume, with second derivatives k0<k1; their difference (compound minus parent) has minimum −Dl at composition c*. At c*, the parent's Gibbs energy has composition derivative mu1. The variable cost is the energy per volume of converting parent of composition c*+dv into compound of composition c*+yv, exchanging atoms with a parent reservoir at c*+dv. Conversion costs −Dl+Kc·dv²/2, with Kc=k1−k0 without exchange and Kc=(k0/k1)(k1−k0) with optimal exchange.

With interface energy gam per area, a sphere of radius r centred where the composition is c* has work of formation W=av·r²−bv·r³+qv·Gr²·r⁵, where av=4π·gam, bv=4π·Dl/3 and qv=2π·Kc/15. The scaled radius is sv=bv·r/av, the scaled work fs=bv²·W/av³, and the gradient parameter lam=qv·av²·Gr²/bv³. Lcurve is the value of lam for which fs is stationary at sv.
-/

open Real

namespace WorkOfFormingASphericalCompound

/-- The cost per volume of conversion with exchange of atoms equals −Dl + (k1 − k0)·yv²/2 + k0·(yv − dv)²/2, which does not contain mu1. -/
theorem conversion_cost_with_exchange (k0 k1 Dl dv yv mu1 cost : ℝ) (hk0 : 0 < k0) (hk1 : 0 < k1) (hDl : 0 < Dl)
    (ecost : cost = k0 * yv ^ 2 / 2 + mu1 * yv - Dl + (k1 - k0) * yv ^ 2 / 2 - (k0 * dv ^ 2 / 2 + mu1 * dv) - (k0 * dv + mu1) * (yv - dv)) :
    cost = (-Dl) + (k1 - k0) * yv ^ 2 / 2 + k0 * (yv - dv) ^ 2 / 2 := by
  subst ecost
  ring

/-- At the compound composition given by yv = k0·dv/k1, the cost per volume of conversion with exchange equals −Dl + (k0/k1)(k1 − k0)·dv²/2. -/
theorem conversion_cost_at_optimal_composition (k0 k1 Dl dv mu1 : ℝ) (hk0 : 0 < k0) (hk1 : 0 < k1) (hDl : 0 < Dl) :
    k0 * (k0 * dv / k1) ^ 2 / 2 + mu1 * (k0 * dv / k1) - Dl + (k1 - k0) * (k0 * dv / k1) ^ 2 / 2 - (k0 * dv ^ 2 / 2 + mu1 * dv) - (k0 * dv + mu1) * (k0 * dv / k1 - dv) = (-Dl) + k0 / k1 * (k1 - k0) * dv ^ 2 / 2 := by
  field_simp
  ring

/-- Without a gradient, the work of formation av·r² − bv·r³ at the critical radius r = 2av/(3bv) equals 4av³/(27bv²). -/
theorem work_at_critical_radius_without_gradient (av bv : ℝ) (hav : 0 < av) (hbv : 0 < bv) :
    av * (2 * av / (3 * bv)) ^ 2 - bv * (2 * av / (3 * bv)) ^ 3 = 4 * av ^ 3 / (27 * bv ^ 2) := by
  field_simp
  ring

/-- With av = 4π·gam and bv = 4π·Dl/3, the barrier height without a gradient, 4av³/(27bv²), equals 16π·gam³/(3Dl²). -/
theorem barrier_without_gradient_in_material_parameters (Dl gam : ℝ) (hDl : 0 < Dl) (hgam : 0 < gam) :
    4 * (4 * π * gam) ^ 3 / (27 * (4 * π * Dl / 3) ^ 2) = 16 * π * gam ^ 3 / (3 * Dl ^ 2) := by
  field_simp
  ring

/-- At radius r = av·sv/bv, the work of formation of the sphere equals av³/bv² times sv² − sv³ + lam·sv⁵, where lam stands for qv·av²·Gr²/bv³. -/
theorem work_of_formation_in_scaled_form (av bv qv Gr sv : ℝ) (hav : 0 < av) (hbv : 0 < bv) (hqv : 0 < qv) (hGr : 0 < Gr)
    (hsv : 0 < sv) :
    av * (av * sv / bv) ^ 2 - bv * (av * sv / bv) ^ 3 + qv * Gr ^ 2 * (av * sv / bv) ^ 5 = av ^ 3 / bv ^ 2 * (sv ^ 2 - sv ^ 3 + qv * av ^ 2 * Gr ^ 2 / bv ^ 3 * sv ^ 5) := by
  field_simp

/-- When the gradient parameter has the value Lcurve = (3sv − 2)/(5sv³), the scaled work at the scaled radius sv > 0 equals sv²(3 − 2sv)/5. -/
theorem scaled_work_at_stationary_radius (sv Lcurve : ℝ) (hsv : 0 < sv) (eLcurve : Lcurve = (3 * sv - 2) / (5 * sv ^ 3)) :
    sv ^ 2 - sv ^ 3 + Lcurve * sv ^ 5 = sv ^ 2 * (3 - 2 * sv) / 5 := by
  subst eLcurve
  field_simp
  ring

/-- The scaled work fs = sv² − sv³ + lam·sv⁵ is the sum of sv²(2sv − 3)²(sv + 3)/27 and (lam − 4/27)·sv⁵. -/
theorem scaled_work_decomposition_about_four_twenty_sevenths (sv lam fs : ℝ) (hsv : 0 < sv) (hlam : 0 < lam)
    (efs : fs = sv ^ 2 - sv ^ 3 + lam * sv ^ 5) :
    fs = sv ^ 2 * (2 * sv - 3) ^ 2 * (sv + 3) / 27 + (lam - 4 / 27) * sv ^ 5 := by
  subst efs
  ring

/-- The squared threshold gradient for a local minimum among spheres, bv³/(5av²·qv), equals 2Dl³/(9gam²·Kc) when av, bv and qv are expressed through gam, Dl and Kc. -/
theorem local_minimum_threshold_in_material_parameters (Dl gam Kc : ℝ) (hDl : 0 < Dl) (hgam : 0 < gam) (hKc : 0 < Kc) :
    (4 * π * Dl / 3) ^ 3 / (5 * (4 * π * gam) ^ 2 * (2 * π * Kc / 15)) = 2 * Dl ^ 3 / (9 * gam ^ 2 * Kc) := by
  field_simp
  ring

/-- The squared threshold gradient for a minimum of negative energy among spheres, 4bv³/(27av²·qv), equals 40Dl³/(243gam²·Kc) when av, bv and qv are expressed through gam, Dl and Kc. -/
theorem negative_minimum_threshold_in_material_parameters (Dl gam Kc : ℝ) (hDl : 0 < Dl) (hgam : 0 < gam) (hKc : 0 < Kc) :
    4 * (4 * π * Dl / 3) ^ 3 / (27 * (4 * π * gam) ^ 2 * (2 * π * Kc / 15)) = 40 * Dl ^ 3 / (243 * gam ^ 2 * Kc) := by
  field_simp
  ring

end WorkOfFormingASphericalCompound
